import Mathlib

/-!
# Boron compensation of misfit in a SiGe layer on silicon

A coherent SiGe:B layer lies on Si(001), whose lattice parameter is aa. The layer's stress-free lattice parameter is assumed to be aa·(1 + es·xs − bs·Cs): xs is the germanium fraction, es its expansion coefficient, Cs the substitutional boron concentration, and bs the magnitude of boron's negative lattice coefficient. The misfit f is this parameter's relative deviation from aa; η = bs·Cs/(es·xs) is the compensation ratio. Elasticity is linear and isotropic, with shear modulus ms, Poisson ratio nus and Lamé constant λ = 2·ms·nus/(1−2·nus); the surface is traction-free. z is thickness divided by Burgers vector length; at the critical thickness, |f| is proportional to (1 + ln z)/z. Saturating substitution is modelled by η = em·s/(1+s), where s is total boron concentration divided by the substitutional ceiling, and em is that ceiling divided by the compensation concentration es·xs/bs.
-/

open Real

namespace BoronCompensationOfMisfitInA

/-- Under the linear lattice law, the misfit equals the undoped misfit es·xs times 1 − η, where η is the boron concentration divided by the compensation concentration es·xs/bs. -/
theorem misfit_eq_undoped_misfit_mul_one_sub_compensation_ratio (xs es bs Cs aa : ℝ) (hxs : 0 < xs) (hes : 0 < es) (hbs : 0 < bs) (hCs : 0 < Cs)
    (haa : 0 < aa) :
    (aa * (1 + es * xs - bs * Cs) - aa) / aa = es * xs * (1 - Cs / (es * xs / bs)) := by
  field_simp
  ring

/-- When the strain normal to the layer is −2·nus/(1 − nus) times the equal biaxial in-plane strain, Hooke's law gives zero normal stress per unit in-plane strain. The identity is written with 1 added to both sides. -/
theorem normal_stress_vanishes_for_poisson_strain (nus ms : ℝ) (hnus : 0 < nus) (hms : 0 < ms) (hne : 1 - 2 * nus ≠ 0) (hne1 : 1 - nus ≠ 0) :
    2 * ms * nus / (1 - 2 * nus) * (2 - 2 * nus / (1 - nus)) + 2 * ms * ((-2) * nus / (1 - nus)) + 1 = 1 := by
  field_simp
  ring

/-- When the normal strain is −2·nus/(1 − nus) times the equal biaxial in-plane strain, the in-plane stress per unit in-plane strain from Hooke's law equals the biaxial modulus 2·ms·(1 + nus)/(1 − nus). -/
theorem in_plane_stress_per_strain_eq_biaxial_modulus (nus ms : ℝ) (hnus : 0 < nus) (hms : 0 < ms) (hne : 1 - 2 * nus ≠ 0) (hne1 : 1 - nus ≠ 0) :
    2 * ms * nus / (1 - 2 * nus) * (2 - 2 * nus / (1 - nus)) + 2 * ms = 2 * ms * (1 + nus) / (1 - nus) := by
  field_simp
  ring

/-- At fixed germanium fraction and away from compensation, the logarithmic sensitivity (Cs/f)·∂f/∂Cs of the misfit f = es·xs − bs·Cs equals −η/(1 − η). -/
theorem logarithmic_sensitivity_of_misfit_to_boron (xs es bs Cs : ℝ) (hxs : 0 < xs) (hes : 0 < es) (hbs : 0 < bs) (hCs : 0 < Cs)
    (hne : es * xs - bs * Cs ≠ 0) (hne1 : 1 - bs * Cs / (es * xs) ≠ 0) :
    Cs * deriv (fun Cs ↦ es * xs - bs * Cs) Cs / (es * xs - bs * Cs) = (-(bs * Cs / (es * xs))) / (1 - bs * Cs / (es * xs)) := by
  have hder : HasDerivAt (fun Cs ↦ es * xs - bs * Cs) _ Cs :=
    ((hasDerivAt_id' _).const_mul bs).const_sub (es * xs)
  rw [hder.deriv]
  field_simp

/-- The squared misfit equals the square of the boron contribution, (bs·Cs)², times 1 − 2/η + 1/η². -/
theorem squared_misfit_in_inverse_compensation_ratio (xs es bs Cs : ℝ) (hxs : 0 < xs) (hes : 0 < es) (hbs : 0 < bs) (hCs : 0 < Cs) :
    (es * xs - bs * Cs) ^ 2 = (bs * Cs) ^ 2 * (1 - 2 * es * xs / (bs * Cs) + (es * xs / (bs * Cs)) ^ 2) := by
  field_simp
  ring

/-- For positive reduced thickness z, the function (1 + ln z)/z in the critical-thickness condition has derivative −(ln z)/z² with respect to z. -/
theorem derivative_of_critical_thickness_function (z : ℝ) (hz : 0 < z) :
    deriv (fun z ↦ (1 + log z) / z) z = (-log z) / z ^ 2 := by
  have hder : HasDerivAt (fun z ↦ (1 + log z) / z) _ z :=
    (((hasDerivAt_id' _).log (by positivity)).const_add 1).fun_div (hasDerivAt_id' _) (by positivity)
  rw [hder.deriv]
  field_simp
  ring

/-- For em ≠ 1, inserting s = 1/(em − 1) into the saturation law η = em·s/(1 + s) gives η = 1, the condition for compensation. -/
theorem saturation_law_compensation_condition (em : ℝ) (hem : 0 < em) (hne : 1 + 1 / (em - 1) ≠ 0) (hne1 : em - 1 ≠ 0) :
    em * (1 / (em - 1)) / (1 + 1 / (em - 1)) = 1 := by
  grind

end BoronCompensationOfMisfitInA
